import Mathlib

/-!
# Todorov's two-body Coulomb spectrum: steps toward its limiting cases

In Todorov's equation, two spinless charges −e and +Ze with masses p1 and p2 bind with total centre-of-mass energy w (ħ = c = 1). The spectrum, taken as given, is w² = p1² + p2² + 2·p1·p2·fs, where fs = 1/√(1+ξ²) is the effective particle's energy-to-mass ratio and ξ = a/N. Here a = Zα is the coupling, with α the fine-structure constant, and N = k + 1/2 + ss, with k the number of radial nodes. Further, ss = √(L²−a²), where a < L and L = l + 1/2 for orbital quantum number l.

The variable y is 1/ξ, so fs = y/√(1+y²). The variable x is the mass ratio p1/p2. The binding energy B = p1 + p2 − w satisfies B/p2 = 1 + x − √(1+2·fs·x+x²).
-/

open Real

namespace TodorovSTwoBodyCoulombSpectrum

/-- The derivative of the total energy w with respect to y = 1/ξ, at y = 0, is p1·p2/√(p1² + p2²). -/
theorem total_energy_slope_in_inverse_xi_at_zero (p1 p2 : ℝ) (hp1 : 0 < p1) (hp2 : 0 < p2) (hne : √(1 + 0 ^ 2) ≠ 0) :
    deriv (fun y ↦ √(p1 ^ 2 + p2 ^ 2 + 2 * p1 * p2 * y / √(1 + y ^ 2))) 0 = p1 * p2 / √(p1 ^ 2 + p2 ^ 2) := by
  have hder : HasDerivAt (fun y ↦ √(p1 ^ 2 + p2 ^ 2 + 2 * p1 * p2 * y / √(1 + y ^ 2))) _ 0 :=
    ((((hasDerivAt_id' _).const_mul (2 * p1 * p2)).fun_div ((((hasDerivAt_id' _).fun_pow 2).const_add 1).sqrt (by positivity)) (by positivity)).const_add (p1 ^ 2 + p2 ^ 2)).sqrt (by positivity)
  rw [hder.deriv]
  ring

/-- At fixed fs, the derivative of the scaled binding energy B/p2 with respect to the mass ratio x, at x = 0, is 1 − fs. -/
theorem binding_energy_slope_in_mass_ratio_at_zero (fs : ℝ) (hfs : 0 < fs) :
    deriv (fun x ↦ 1 + x - √(1 + 2 * fs * x + x ^ 2)) 0 = 1 - fs := by
  have hder : HasDerivAt (fun x ↦ 1 + x - √(1 + 2 * fs * x + x ^ 2)) _ 0 :=
    ((hasDerivAt_id' _).const_add 1).fun_sub (((((hasDerivAt_id' _).const_mul (2 * fs)).const_add 1).fun_add ((hasDerivAt_id' _).fun_pow 2)).sqrt (by positivity))
  rw [hder.deriv]
  norm_num

end TodorovSTwoBodyCoulombSpectrum
